import Mathlib

/-!
# Depletion capacitance and apparent donor profile with deep donors

A metal contacts an n-type semiconductor with permittivity ep and uniform densities nd of ionised shallow donors and nt of deep donors; q is the elementary charge. The depletion approximation is assumed, with depletion width w. Deep donors are ionised from the metal to depth a, where their level crosses the Fermi level, and neutral beyond. The following expressions are taken as given. The charge per area is Q = q(nd·w + nt·a), and the band bending at the metal is ψ = q(nd·w² + nt·a²)/(2·ep). Capacitance per area is (dQ/dw)/(dψ/dw). A high-frequency probe leaves a fixed. In steady state a = w − el, where el is the bias-independent distance from the crossing plane to the depletion edge. For w > el, high-frequency capacitance measured under slowly varied bias gives the apparent donor density N_app = nd + nt(1 − el/w).
-/

open Real

namespace DepletionCapacitanceAndApparentDonorProfile

/-- With the boundary a of the ionised deep donors held fixed, the capacitance per area (dQ/dw)/(dψ/dw) equals ep/w. -/
theorem high_frequency_capacitance_eq_permittivity_div_width (q ep nd nt w a : ℝ) (hq : 0 < q) (hep : 0 < ep) (hnd : 0 < nd) (hnt : 0 < nt)
    (hw : 0 < w) (ha : 0 < a)
    (hne : deriv (fun w ↦ q * (nd * w ^ 2 + nt * a ^ 2) / (2 * ep)) w ≠ 0) :
    deriv (fun w ↦ q * (nd * w + nt * a)) w / deriv (fun w ↦ q * (nd * w ^ 2 + nt * a ^ 2) / (2 * ep)) w = ep / w := by
  have hder1 : HasDerivAt (fun w ↦ q * (nd * w + nt * a)) _ w :=
    (((hasDerivAt_id' _).const_mul nd).add_const (nt * a)).const_mul q
  have hder2 : HasDerivAt (fun w ↦ q * (nd * w ^ 2 + nt * a ^ 2) / (2 * ep)) _ w :=
    (((((hasDerivAt_id' _).fun_pow 2).const_mul nd).add_const (nt * a ^ 2)).const_mul q).div_const (2 * ep)
  rw [hder1.deriv, hder2.deriv]
  field_simp
  ring

/-- With nd, nt and el constant, the derivative of the apparent density nd + nt(1 − el/w) with respect to the depletion width w is nt·el/w². -/
theorem apparent_density_slope (nd nt w el : ℝ) (hnd : 0 < nd) (hnt : 0 < nt) (hw : 0 < w) (hel : 0 < el) :
    deriv (fun w ↦ nd + nt * (1 - el / w)) w = nt * el / w ^ 2 := by
  have hder : HasDerivAt (fun w ↦ nd + nt * (1 - el / w)) _ w :=
    ((((hasDerivAt_const _ el).fun_div (hasDerivAt_id' _) (by positivity)).const_sub 1).const_mul nt).const_add nd
  rw [hder.deriv]
  ring

/-- When the boundary of the ionised deep donors moves with the depletion edge, a = w − el, the capacitance per area (dQ/dw)/(dψ/dw) equals ep(nd + nt)/(w·N_app), where N_app = nd + nt(1 − el/w). The denominators are assumed nonzero. -/
theorem low_frequency_capacitance_in_terms_of_apparent_density (q ep nd nt w el : ℝ) (hq : 0 < q) (hep : 0 < ep) (hnd : 0 < nd) (hnt : 0 < nt)
    (hw : 0 < w) (hel : 0 < el)
    (hne : deriv (fun w ↦ q * (nd * w ^ 2 + nt * (w - el) ^ 2) / (2 * ep)) w ≠ 0)
    (hne1 : w * (nd + nt * (1 - el / w)) ≠ 0) :
    deriv (fun w ↦ q * (nd * w + nt * (w - el))) w / deriv (fun w ↦ q * (nd * w ^ 2 + nt * (w - el) ^ 2) / (2 * ep)) w = ep * (nd + nt) / (w * (nd + nt * (1 - el / w))) := by
  have hder1 : HasDerivAt (fun w ↦ q * (nd * w + nt * (w - el))) _ w :=
    (((hasDerivAt_id' _).const_mul nd).fun_add (((hasDerivAt_id' _).sub_const el).const_mul nt)).const_mul q
  have hder2 : HasDerivAt (fun w ↦ q * (nd * w ^ 2 + nt * (w - el) ^ 2) / (2 * ep)) _ w :=
    (((((hasDerivAt_id' _).fun_pow 2).const_mul nd).fun_add ((((hasDerivAt_id' _).sub_const el).fun_pow 2).const_mul nt)).const_mul q).div_const (2 * ep)
  rw [hder1.deriv, hder2.deriv]
  field_simp
  ring

end DepletionCapacitanceAndApparentDonorProfile
